import Mathlib

/-!
# The g factor of hydrogen: Dirac value, anomaly and recoil

An electron is bound to a spinless point nucleus of charge Z in a weak magnetic field; α is the fine-structure constant. For a fixed nucleus with Zα < 1, put w = √(1 − (Zα)²). The Dirac 1s state has small-to-large component ratio lamw = Zα/(1 + w) and g factor g_D = (2/3)(1 + 2w) (Breit's formula).

For hydrogen at rest in an ns state, the electron anomaly a is taken to keep its free value, with g_e = 2(1 + a). With M the proton mass in electron masses, eta = 1/(M + 1), and 1 − eta is the reduced mass. Through order α², the mass and gauge corrections give g − g_e = (α²/n²)·brk, where brk = −2/3 + a/3 + rho and rho = (1 − 2a/3)·eta − (1 + a/3)·eta² is the recoil term. The theorems verify algebraic steps, taking these physical expressions as given.
-/

open Real

namespace TheGFactorOfHydrogenDirac

/-- For w > 0, the component ratio lamw = √(1 − w²)/(1 + w) satisfies lamw/(1 + lamw²) = √(1 − w²)/2, which is Zα/2 for the Dirac 1s state. -/
theorem dirac_component_ratio_identity (w lamw : ℝ) (hw : 0 < w) (hne : 1 + lamw ^ 2 ≠ 0)
    (elamw : lamw = √(1 - w ^ 2) / (1 + w)) :
    lamw / (1 + lamw ^ 2) = √(1 - w ^ 2) / 2 := by
  subst elamw
  grind

/-- Breit's value g_D = (2/3)(1 + 2w) satisfies (3g_D − 2)/4 = w. -/
theorem breit_formula_solved_for_w (w : ℝ) (hw : 0 < w) :
    (3 * (2 / 3) * (1 + 2 * w) - 2) / 4 = w := by
  ring

/-- In units of α²/n², the mass correction −(1 + a/3)(1 − eta)² and the gauge correction (1 + 2a)(1 − eta)/3 − (2/3)(1 + a)·eta add up to brk = −2/3 + a/3 + rho. -/
theorem mass_and_gauge_corrections_sum_with_recoil (a eta rho brk : ℝ) (ha : 0 < a) (heta : 0 < eta)
    (erho : rho = (1 - 2 * a / 3) * eta - (1 + a / 3) * eta ^ 2)
    (ebrk : brk = (-2) / 3 + a / 3 + rho) :
    (-(1 + a / 3)) * (1 - eta) ^ 2 + (1 + 2 * a) / 3 * (1 - eta) - 2 / 3 * (1 + a) * eta = brk := by
  subst ebrk erho
  ring

/-- For the 1s state of hydrogen, the coefficient brk of α² in g − g_e exceeds the coefficient (1 + a)(−2/3) of α² in the rescaled Dirac value (1 + a)·g_D by a + rho. -/
theorem rescaled_dirac_coefficient_residual_eq_anomaly_plus_recoil (a eta rho brk : ℝ) (ha : 0 < a) (heta : 0 < eta)
    (erho : rho = (1 - 2 * a / 3) * eta - (1 + a / 3) * eta ^ 2)
    (ebrk : brk = (-2) / 3 + a / 3 + rho) :
    brk - (1 + a) * ((-2) / 3) = a + rho := by
  subst ebrk erho
  ring

end TheGFactorOfHydrogenDirac
